import Mathlib

/-!
# Lateral interactions and the Langmuir isotherm

Molecules from an ideal gas at pressure P adsorb on a surface of equivalent sites, each holding at most one molecule. Every site has z nearest neighbours, and each pair of occupied neighbours adds the repulsion energy w0 > 0, which does not depend on temperature. The coverage t is the fraction of occupied sites, and tau = kT is the thermal energy. The interaction enters through f = exp(−w0/tau) − 1, which is zero for independent sites.

To first order in f, coverage t requires the pressure given by bP = t/(1 − t) · (1 − z f t), where b is the Langmuir constant of independent sites. At the same pressure, independent sites would have the coverage bP/(1 + bP). The interaction adds −z t f to ln P, again to first order in f. The isosteric heat is tau² times the derivative of ln P with respect to tau at fixed t.
-/

open Real

namespace LateralInteractionsAndTheLangmuirIsotherm

/-- When the first-order pressure for a fixed coverage t is inserted into the Langmuir isotherm, the resulting independent-site coverage has the derivative −z t² (1 − t) with respect to f at f = 0. -/
theorem deriv_independent_site_coverage_at_zero_interaction (t z : ℝ) (ht : 0 < t) (hz : 0 < z) (hne : 1 + t / (1 - t) * (1 - z * 0 * t) ≠ 0)
    (hne1 : 1 - t ≠ 0) :
    deriv (fun f ↦ t / (1 - t) * (1 - z * f * t) / (1 + t / (1 - t) * (1 - z * f * t))) 0 = (-z) * t ^ 2 * (1 - t) := by
  have hder : HasDerivAt (fun f ↦ t / (1 - t) * (1 - z * f * t) / (1 + t / (1 - t) * (1 - z * f * t))) _ 0 :=
    (((((hasDerivAt_id' _).const_mul z).mul_const t).const_sub 1).const_mul (t / (1 - t))).fun_div ((((((hasDerivAt_id' _).const_mul z).mul_const t).const_sub 1).const_mul (t / (1 - t))).const_add 1) (by positivity)
  rw [hder.deriv]
  field_simp
  ring

/-- The interaction term −z t f in ln P contributes −z t w0 exp(−w0/tau) to the isosteric heat at coverage t. -/
theorem isosteric_heat_shift_from_neighbour_repulsion (t z tau w0 : ℝ) (ht : 0 < t) (hz : 0 < z) (htau : 0 < tau) (hw0 : 0 < w0) :
    tau ^ 2 * deriv (fun tau ↦ (-z) * t * (exp ((-w0) / tau) - 1)) tau = (-z) * t * w0 * exp ((-w0) / tau) := by
  have hder : HasDerivAt (fun tau ↦ (-z) * t * (exp ((-w0) / tau) - 1)) _ tau :=
    (((hasDerivAt_const _ (-w0)).fun_div (hasDerivAt_id' _) (by positivity)).exp.sub_const 1).const_mul ((-z) * t)
  rw [hder.deriv]
  field_simp
  ring

end LateralInteractionsAndTheLangmuirIsotherm
